import Mathlib

/-!
# Electron–hole exchange and the L₃ to L₂ branching ratio

Light excites a 2p electron into the empty d shell of a spherical ion. The premises are the static Tamm–Dancoff Bethe–Salpeter equation, 2p holes only, monopole electron–hole attraction and dipole intensities, without crystal field or d-shell spin–orbit splitting.

dd is the 2p spin–orbit splitting D, and kk is the exchange energy K of the bright state, the normalized state created by the light. w is the excitation energy E, measured from the L₃ line without exchange. chi0 and chis are the bright state's response functions χ₀ and χ without and with exchange. The poles of χ are Elos = E₋ = (D + K − Δ)/2 (L₃) and Ehis = E₊ = (D + K + Δ)/2 (L₂), separated by Seps = Δ = √(D² − 2KD/3 + K²). Its residues are the intensity fractions. Brs is the branching ratio B = I₃/(I₃ + I₂), with line intensities I₃ and I₂.
-/

open Real

namespace ElectronHoleExchangeAndTheL

/-- With χ₀ = (2/3)/E + (1/3)/(E − D), the response χ₀/(1 − Kχ₀) equals (E − 2D/3)/(E² − (D + K)E + 2KD/3). This holds for positive K, D and E where the denominators are nonzero. -/
theorem response_with_exchange_closed_form (kk dd w chi0 chis : ℝ) (hkk : 0 < kk) (hdd : 0 < dd) (hw : 0 < w) (hne : w - dd ≠ 0)
    (hne1 : w ^ 2 - (dd + kk) * w + 2 * kk * dd / 3 ≠ 0) (hne2 : 1 - kk * chi0 ≠ 0)
    (echi0 : chi0 = 2 / 3 / w + 1 / 3 / (w - dd))
    (echis : chis = (w - 2 * dd / 3) / (w ^ 2 - (dd + kk) * w + 2 * kk * dd / 3)) :
    chi0 / (1 - kk * chi0) = chis := by
  subst echis echi0
  field_simp
  ring

/-- The expression (2D/3 − E₋)/Δ for the residue at the L₃ line equals the branching ratio B = [1 + (D/3 − K)/Δ]/2. -/
theorem lower_line_residue_eq_branching_ratio (kk dd Seps Brs Elos : ℝ) (hkk : 0 < kk) (hdd : 0 < dd) (hne : Seps ≠ 0)
    (eSeps : Seps = √(dd ^ 2 - 2 * kk * dd / 3 + kk ^ 2))
    (eBrs : Brs = (1 + (dd / 3 - kk) / Seps) / 2) (eElos : Elos = (dd + kk - Seps) / 2) :
    (2 * dd / 3 - Elos) / Seps = Brs := by
  subst eElos eBrs eSeps
  grind

/-- The expression (E₊ − 2D/3)/Δ for the residue at the L₂ line equals 1 − B, where B = [1 + (D/3 − K)/Δ]/2. -/
theorem upper_line_residue_eq_one_sub_branching_ratio (kk dd Seps Brs Ehis : ℝ) (hkk : 0 < kk) (hdd : 0 < dd) (hne : Seps ≠ 0)
    (eSeps : Seps = √(dd ^ 2 - 2 * kk * dd / 3 + kk ^ 2))
    (eBrs : Brs = (1 + (dd / 3 - kk) / Seps) / 2) (eEhis : Ehis = (dd + kk + Seps) / 2) :
    (Ehis - 2 * dd / 3) / Seps = 1 - Brs := by
  subst eEhis eBrs eSeps
  grind

/-- At K = D/3, the branching ratio formula [1 + (D/3 − K)/Δ]/2 gives 1/2, meaning equal L₃ and L₂ intensities. -/
theorem branching_ratio_half_at_exchange_one_third_of_splitting (dd : ℝ) (hdd : 0 < dd) (hne : √(dd ^ 2 - 2 * (dd / 3) * dd / 3 + (dd / 3) ^ 2) ≠ 0) :
    (1 + (dd / 3 - dd / 3) / √(dd ^ 2 - 2 * (dd / 3) * dd / 3 + (dd / 3) ^ 2)) / 2 = 1 / 2 := by
  ring

/-- With B = [1 + (D/3 − K)/Δ]/2, the product of the L₃ and L₂ intensity fractions is B(1 − B) = 2D²/(9Δ²). -/
theorem product_of_intensity_fractions (kk dd Seps Brs : ℝ) (hkk : 0 < kk) (hdd : 0 < dd) (hne : Seps ≠ 0)
    (hne1 : 9 * Seps ^ 2 ≠ 0) (eSeps : Seps = √(dd ^ 2 - 2 * kk * dd / 3 + kk ^ 2))
    (eBrs : Brs = (1 + (dd / 3 - kk) / Seps) / 2) :
    Brs * (1 - Brs) = 2 * dd ^ 2 / (9 * Seps ^ 2) := by
  subst eBrs eSeps
  grind

end ElectronHoleExchangeAndTheL
